import Mathlib

/-!
# Landau energy of a free ferroelectric crystal and elastic energy of a clamped film

A ferroelectric with a cubic paraelectric phase is uniformly polarised along a cube axis in zero electric field.

The stress-free crystal has Gibbs energy density α₁·y − n·y² + g·y³. Here y is the squared polarisation, α₁ the temperature-dependent quadratic coefficient, −n the negative quartic coefficient and g the sextic coefficient.

As a (001) film on a rigid substrate, with a free top surface, the material has polarisation x3 along the normal and misfit strain v in both in-plane directions. q12 is the electrostrictive coefficient Q₁₂, and w11, w12 are the elastic compliances s₁₁, s₁₂ at constant polarisation. Both in-plane normal stresses equal σ = (v − q12·x3²)/(w11 + w12). The film's potential is the Gibbs energy Legendre-transformed to fixed in-plane strains. Its stress-dependent part is −(w11 + w12)·σ² − 2·q12·x3²·σ + 2·v·σ.
-/

open Real

namespace LandauEnergyOfAFreeFerroelectric

/-- For positive n, g and y, when the quadratic coefficient is α₁ = n²/(4g), the Gibbs energy density of the free crystal equals g·y·(y − n/(2g))². -/
theorem free_crystal_energy_factors_with_square (n g y : ℝ) (hn : 0 < n) (hg : 0 < g) (hy : 0 < y) :
    n ^ 2 / (4 * g) * y - n * y ^ 2 + g * y ^ 3 = g * y * (y - n / (2 * g)) ^ 2 := by
  field_simp
  ring

/-- For positive x3, v, q12, w11 and w12, the stress-dependent part of the film's potential, evaluated at σ = (v − q12·x3²)/(w11 + w12), equals the elastic energy density (v − q12·x3²)²/(w11 + w12). -/
theorem clamped_film_stress_terms_equal_elastic_energy (x3 v q12 w11 w12 : ℝ) (hx3 : 0 < x3) (hv : 0 < v) (hq12 : 0 < q12) (hw11 : 0 < w11)
    (hw12 : 0 < w12) :
    (-(w11 + w12)) * ((v - q12 * x3 ^ 2) / (w11 + w12)) ^ 2 - 2 * q12 * x3 ^ 2 * ((v - q12 * x3 ^ 2) / (w11 + w12)) + 2 * v * ((v - q12 * x3 ^ 2) / (w11 + w12)) = (v - q12 * x3 ^ 2) ^ 2 / (w11 + w12) := by
  field_simp
  ring

end LandauEnergyOfAFreeFerroelectric
